import Mathlib

/-!
# Pumping an electron around a loop of quantum dots by driving levels and barriers

An electron hops from dot j to i at rate k₀exp[β(Eⱼ−Bᵢⱼ)] (levels Eⱼ, symmetric barrier tops Bᵢⱼ, inverse temperature β); the occupation probabilities pⱼ are periodic. For fixed barriers, gij=k₀exp(−βBᵢⱼ), Uj=∫exp(βEⱼ)pⱼdt over one period, and Fij is the net transfer from j to i per period.

A three-dot ring is driven in three stages of length θ. In the first, dot 2 has level −Δ (others 0) and barrier 3–1 is B₀+δ (others B₀); each stage advances the labels by one. With γ=k₀exp(−βB₀): sa=exp(−βΔ), sb=exp(−βδ), sX=exp(−γ(1+2·sa)θ), sY=exp(−γ(1+2·sb)θ). During the first stage, y=p₂−1/3 relaxes from y0S towards yeqS and d=p₁−p₃ from d0S towards 0, by the factors sX and sY respectively. CS is the change of y, and DS=γ∫d(t)dt, over this stage. QS is the net transfer per cycle along 1→2→3→1. The expressions for Fij, yeqS, y0S, d0S, CS, DS and QS enter as hypotheses.
-/

open Real

namespace PumpingAnElectronAroundALoop

/-- For four dots with links 1–2, 2–3, 3–1, 3–4 and 4–1 and transfers Fij = gij·(Uj − Ui), the net inflows of the dots, each weighted by its Ui, add up to minus the sum of Fij²/gij over the links. -/
theorem weighted_net_inflows_eq_neg_sum_of_squared_transfers (U1 U2 U3 U4 g21 g32 g13 g43 g41 F13 F21 F32 F41 F43 : ℝ) (hU1 : 0 < U1) (hU2 : 0 < U2)
    (hU3 : 0 < U3) (hU4 : 0 < U4) (hg21 : 0 < g21) (hg32 : 0 < g32) (hg13 : 0 < g13)
    (hg43 : 0 < g43) (hg41 : 0 < g41) (eF13 : F13 = g13 * (U3 - U1))
    (eF21 : F21 = g21 * (U1 - U2)) (eF32 : F32 = g32 * (U2 - U3))
    (eF41 : F41 = g41 * (U1 - U4)) (eF43 : F43 = g43 * (U3 - U4)) :
    U1 * (F13 - F21 - F41) + U2 * (F21 - F32) + U3 * (F32 - F13 - F43) + U4 * (F43 + F41) = -(F21 ^ 2 / g21 + F32 ^ 2 / g32 + F13 ^ 2 / g13 + F43 ^ 2 / g43 + F41 ^ 2 / g41) := by
  subst eF43 eF41 eF32 eF21 eF13
  field_simp
  ring

/-- The equilibrium occupation 1/(1 + 2·sa) of the low dot, minus 1/3, equals yeqS = 2(1 − sa)/(3(1 + 2·sa)). -/
theorem equilibrium_excess_occupation_of_low_dot (sa yeqS : ℝ) (hsa : 0 < sa) (eyeqS : yeqS = 2 * (1 - sa) / (3 * (1 + 2 * sa))) :
    1 / (1 + 2 * sa) - 1 / 3 = yeqS := by
  subst eyeqS
  field_simp
  ring

/-- With y0S = −(1 + 2·sY)·d0S/3, the value sY·d0S of d at the end of the first stage equals −(d0S + 3·y0S)/2, the value required if one stage shifts the occupations by one dot. -/
theorem initial_values_satisfy_periodicity_condition_for_d (sa sX sY d0S y0S : ℝ) (hsa : 0 < sa) (hsX : 0 < sX) (hsY : 0 < sY)
    (ed0S : d0S = 2 * (1 - sa) * (1 - sX) / ((1 + 2 * sa) * (2 + sX + sY + 2 * sX * sY)))
    (ey0S : y0S = (-(1 + 2 * sY)) * d0S / 3) :
    sY * d0S = (-(d0S + 3 * y0S)) / 2 := by
  subst ey0S ed0S
  ring

/-- With the given expressions for d0S, y0S and yeqS, the value yeqS + (y0S − yeqS)·sX of y at the end of the first stage equals (d0S − y0S)/2, the value required if one stage shifts the occupations by one dot. -/
theorem initial_values_satisfy_periodicity_condition_for_y (sa sX sY d0S y0S yeqS : ℝ) (hsa : 0 < sa) (hsX : 0 < sX) (hsY : 0 < sY)
    (ed0S : d0S = 2 * (1 - sa) * (1 - sX) / ((1 + 2 * sa) * (2 + sX + sY + 2 * sX * sY)))
    (ey0S : y0S = (-(1 + 2 * sY)) * d0S / 3)
    (eyeqS : yeqS = 2 * (1 - sa) / (3 * (1 + 2 * sa))) :
    yeqS + (y0S - yeqS) * sX = (d0S - y0S) / 2 := by
  subst eyeqS ey0S ed0S
  field_simp
  ring

/-- The given expression for the initial occupation difference d0S solves 2·yeqS·(1 − sX) = (2/3)(2 + sX + sY + 2·sX·sY)·d0S, the periodicity condition for y with y0S eliminated. -/
theorem initial_difference_solves_combined_periodicity_equation (sa sX sY d0S yeqS : ℝ) (hsa : 0 < sa) (hsX : 0 < sX) (hsY : 0 < sY)
    (ed0S : d0S = 2 * (1 - sa) * (1 - sX) / ((1 + 2 * sa) * (2 + sX + sY + 2 * sX * sY)))
    (eyeqS : yeqS = 2 * (1 - sa) / (3 * (1 + 2 * sa))) :
    2 * yeqS * (1 - sX) = 2 / 3 * (2 + sX + sY + 2 * sX * sY) * d0S := by
  subst eyeqS ed0S
  field_simp

/-- With y0S = −(1 + 2·sY)·d0S/3, the change (d0S − 3·y0S)/2 of the low dot's occupation over the first stage equals (1 + sY)·d0S. -/
theorem change_of_low_dot_occupation_over_stage (sa sX sY d0S y0S : ℝ) (hsa : 0 < sa) (hsX : 0 < sX) (hsY : 0 < sY)
    (ed0S : d0S = 2 * (1 - sa) * (1 - sX) / ((1 + 2 * sa) * (2 + sX + sY + 2 * sX * sY)))
    (ey0S : y0S = (-(1 + 2 * sY)) * d0S / 3) :
    (d0S - 3 * y0S) / 2 = (1 + sY) * d0S := by
  subst ey0S ed0S
  ring

/-- The transfers from dot 1 to dot 2 in the three stages, (DS + CS)/2, −sb·DS and (DS − CS)/2, add up to QS = (1 − sa)(1 − sb)/((1 + 2·sa)(1 + 2·sb)) · 2(1 − sX)(1 − sY)/(2 + sX + sY + 2·sX·sY). -/
theorem stage_transfers_sum_to_pumped_transfer_per_cycle (sa sb sX sY d0S CS DS QS : ℝ) (hsa : 0 < sa) (hsb : 0 < sb) (hsX : 0 < sX)
    (hsY : 0 < sY)
    (ed0S : d0S = 2 * (1 - sa) * (1 - sX) / ((1 + 2 * sa) * (2 + sX + sY + 2 * sX * sY)))
    (eCS : CS = (1 + sY) * d0S) (eDS : DS = (1 - sY) * d0S / (1 + 2 * sb))
    (eQS : QS = (1 - sa) * (1 - sb) / ((1 + 2 * sa) * (1 + 2 * sb)) * 2 * (1 - sX) * (1 - sY) / (2 + sX + sY + 2 * sX * sY)) :
    (DS + CS) / 2 - sb * DS + (DS - CS) / 2 = QS := by
  subst eQS eDS eCS ed0S
  field_simp
  ring

/-- Setting both relaxation factors sX and sY to zero in the expression for the transfer per cycle gives the slow-driving value (1 − sa)(1 − sb)/((1 + 2·sa)(1 + 2·sb)). -/
theorem pumped_transfer_at_complete_relaxation (sa sb : ℝ) (hsa : 0 < sa) (hsb : 0 < sb) :
    (1 - sa) * (1 - sb) / ((1 + 2 * sa) * (1 + 2 * sb)) * 2 * (1 - 0) * (1 - 0) / (2 + 0 + 0 + 2 * 0 * 0) = (1 - sa) * (1 - sb) / ((1 + 2 * sa) * (1 + 2 * sb)) := by
  ring

end PumpingAnElectronAroundALoop
